import Mathlib

/-!
# Polarisation quantum defect: centrifugal barrier and first-order wave-mechanical defect

A nonrelativistic electron moves outside a core of charge Z and dipole polarisability α in the potential −Z/r − α/(2r⁴), in atomic units. Its angular momentum is k = l + ½, its principal quantum number n, and its energy −Z²/(2ν²); the quantum defect is n − ν. Put λ = Z²α, g = λ/k⁶ and s = k²/ν².

Classically, with the scaled inverse radius u = k²/(Zr), the squared radial momentum is (Z/k)²P(u), where P(u) = −s + 2u − u² + gu⁴. The effective radial potential is stationary where g = (u − 1)/(2u³). The ionisation threshold is s = 0.

In wave mechanics, for l ≥ 1, the first-order defect is δ_Q = λn³⟨ρ⁻⁴⟩/2, with ρ = Zr. The hydrogenic averages are taken as premises: ⟨ρ⁻²⟩ = 1/(n³k) and, from Kramers' relation, ⟨ρ⁻³⟩ = ⟨ρ⁻²⟩/(k² − ¼) and 2(k² − 1)⟨ρ⁻⁴⟩ = 3⟨ρ⁻³⟩ − ⟨ρ⁻²⟩/n².
-/

open Real

namespace PolarisationQuantumDefectCentrifugalBarrierAnd

/-- For u > 0 and the coupling g = (u − 1)/(2u³) that makes the effective potential stationary at u, the scaled binding energy s = 2u − u² + gu⁴ at which P(u) vanishes equals u(3 − u)/2. -/
theorem scaled_binding_energy_at_stationary_point (u : ℝ) (hu : 0 < u) :
    2 * u - u ^ 2 + (u - 1) / (2 * u ^ 3) * u ^ 4 = u * (3 - u) / 2 := by
  field_simp
  ring

/-- At threshold (s = 0) and coupling g = 1/27, the scaled squared radial momentum P(u) factorises as u(u − 3)²(u + 6)/27 for u > 0. -/
theorem threshold_radial_polynomial_factorises_at_critical_coupling (u : ℝ) (hu : 0 < u) :
    2 * u - u ^ 2 + u ^ 4 / 27 = u * (u - 3) ^ 2 * (u + 6) / 27 := by
  ring

/-- For positive k and n and nonzero denominators, the expression for δ_Q/λ obtained by inserting the hydrogenic averages equals [3 − (k² − ¼)/n²] / [4k(k² − 1)(k² − ¼)]. -/
theorem wave_mechanical_defect_closed_form (k n : ℝ) (hk : 0 < k) (hn : 0 < n) (hne : 4 * k * (k ^ 2 - 1) ≠ 0)
    (hne1 : k ^ 2 - 1 / 4 ≠ 0) (hne2 : 4 * k * (k ^ 2 - 1) * (k ^ 2 - 1 / 4) ≠ 0) :
    (3 / (k ^ 2 - 1 / 4) - 1 / n ^ 2) / (4 * k * (k ^ 2 - 1)) = (3 - (k ^ 2 - 1 / 4) / n ^ 2) / (4 * k * (k ^ 2 - 1) * (k ^ 2 - 1 / 4)) := by
  grind

end PolarisationQuantumDefectCentrifugalBarrierAnd
